import Mathlib

/-!
# Depletion density and donor density from equal hole mobility in a Ge pMOSFET

A germanium pMOSFET has a uniformly doped n-type body, reverse-biased against the source by 0, v1 or v2. The hole mobility is taken to depend only on the effective field, (depletion charge + η · hole charge)/permittivity, both charges per area. x1 and x2 are half the decreases in hole sheet density at equal mobility when the body bias goes from 0 to v1 and v2, averaged over several mobility levels. For η = 1/2 they are the increases in depletion density, the number of ionised donors per area. The squared depletion density is taken as a · (ψ + body bias), with a constant potential ψ and a = 2 · permittivity · donor density / elementary charge. Solving for the unknowns with η = 1/2 gives ns, the depletion density at zero body bias, and asol, the value of a. et is a general weight η.
-/

open Real

namespace DepletionDensityAndDonorDensityFrom

/-- The derivative of the inferred zero-bias depletion density with respect to x1, divided by that density, is −2·v2·x1/(v1·x2² − v2·x1²) − v2/(v2·x1 − v1·x2). -/
theorem relative_sensitivity_of_depletion_density_to_x1 (v1 v2 x1 x2 ns : ℝ) (hv1 : 0 < v1) (hv2 : 0 < v2) (hx1 : 0 < x1) (hx2 : 0 < x2)
    (hne : 2 * (v2 * x1 - v1 * x2) ≠ 0) (hne1 : ns ≠ 0)
    (hne2 : v1 * x2 ^ 2 - v2 * x1 ^ 2 ≠ 0) (hne3 : v2 * x1 - v1 * x2 ≠ 0)
    (ens : ns = (v1 * x2 ^ 2 - v2 * x1 ^ 2) / (2 * (v2 * x1 - v1 * x2))) :
    deriv (fun x1 ↦ (v1 * x2 ^ 2 - v2 * x1 ^ 2) / (2 * (v2 * x1 - v1 * x2))) x1 / ns = (-2) * v2 * x1 / (v1 * x2 ^ 2 - v2 * x1 ^ 2) - v2 / (v2 * x1 - v1 * x2) := by
  subst ens
  have hder : HasDerivAt (fun x1 ↦ (v1 * x2 ^ 2 - v2 * x1 ^ 2) / (2 * (v2 * x1 - v1 * x2))) _ x1 :=
    ((((hasDerivAt_id' _).fun_pow 2).const_mul v2).const_sub (v1 * x2 ^ 2)).fun_div ((((hasDerivAt_id' _).const_mul v2).sub_const (v1 * x2)).const_mul 2) hne
  rw [hder.deriv]
  field_simp
  ring

/-- The derivative of the inferred zero-bias depletion density with respect to x2, divided by that density, is 2·v1·x2/(v1·x2² − v2·x1²) + v1/(v2·x1 − v1·x2). -/
theorem relative_sensitivity_of_depletion_density_to_x2 (v1 v2 x1 x2 ns : ℝ) (hv1 : 0 < v1) (hv2 : 0 < v2) (hx1 : 0 < x1) (hx2 : 0 < x2)
    (hne : 2 * (v2 * x1 - v1 * x2) ≠ 0) (hne1 : ns ≠ 0)
    (hne2 : v1 * x2 ^ 2 - v2 * x1 ^ 2 ≠ 0) (hne3 : v2 * x1 - v1 * x2 ≠ 0)
    (ens : ns = (v1 * x2 ^ 2 - v2 * x1 ^ 2) / (2 * (v2 * x1 - v1 * x2))) :
    deriv (fun x2 ↦ (v1 * x2 ^ 2 - v2 * x1 ^ 2) / (2 * (v2 * x1 - v1 * x2))) x2 / ns = 2 * v1 * x2 / (v1 * x2 ^ 2 - v2 * x1 ^ 2) + v1 / (v2 * x1 - v1 * x2) := by
  subst ens
  have hder : HasDerivAt (fun x2 ↦ (v1 * x2 ^ 2 - v2 * x1 ^ 2) / (2 * (v2 * x1 - v1 * x2))) _ x2 :=
    ((((hasDerivAt_id' _).fun_pow 2).const_mul v1).sub_const (v2 * x1 ^ 2)).fun_div ((((hasDerivAt_id' _).const_mul v1).const_sub (v2 * x1)).const_mul 2) hne
  rw [hder.deriv]
  field_simp
  ring

/-- If x1 and x2 are both multiplied by 2·et, as for a hole-charge weight et instead of 1/2, the formula for the coefficient a gives 4·et² times asol. -/
theorem donor_coefficient_scales_with_square_of_hole_weight (v1 v2 x1 x2 et asol : ℝ) (hv1 : 0 < v1) (hv2 : 0 < v2) (hx1 : 0 < x1) (hx2 : 0 < x2)
    (het : 0 < et) (hne : v2 * x1 - v1 * x2 ≠ 0)
    (hne1 : v2 * 2 * et * x1 - v1 * 2 * et * x2 ≠ 0)
    (easol : asol = x1 * x2 * (x2 - x1) / (v2 * x1 - v1 * x2)) :
    2 * et * x1 * (2 * et * x2) * (2 * et * x2 - 2 * et * x1) / (v2 * 2 * et * x1 - v1 * 2 * et * x2) = 4 * et ^ 2 * asol := by
  subst easol
  field_simp
  ring

end DepletionDensityAndDonorDensityFrom
